import Mathlib

/-!
# Moment balances of a bang-bang clock loop with input jitter

A first-order bang-bang loop aligns a local clock with a jittered input. At each edge, a detector returns +1 if the local edge is later than the input edge and −1 if it is earlier. The next local error is the present one minus q times this bit. The input jitter is Gaussian with mean zero and independent from edge to edge; the local oscillator adds no noise and has no frequency offset.

All errors are times. x is the lateness of the local edge relative to the ideal, jitter-free input edge, q the correction step, and s the rms input jitter. g is the mean detector output at fixed x, so the error steps down by q with probability (1 + g)/2 and up by q with probability (1 − g)/2. m2 and m4 are the stationary means of x² and x⁴. A is the value of g at x = s, erf(1/√2).
-/

open Real

namespace MomentBalancesOfABangBang

/-- Starting from the error x, the mean of the squared error after one cycle is x² − 2qxg + q². -/
theorem mean_square_error_after_one_cycle (x q g : ℝ) (hx : 0 < x) (hq : 0 < q) :
    (1 + g) / 2 * (x - q) ^ 2 + (1 - g) / 2 * (x + q) ^ 2 = x ^ 2 - 2 * q * x * g + q ^ 2 := by
  ring

/-- Starting from the error x, the mean fourth power of the error after one cycle is x⁴ − 4qx³g + 6q²x² − 4q³xg + q⁴. -/
theorem mean_fourth_power_error_after_one_cycle (x q g : ℝ) (hx : 0 < x) (hq : 0 < q) :
    (1 + g) / 2 * (x - q) ^ 4 + (1 - g) / 2 * (x + q) ^ 4 = x ^ 4 - 4 * q * x ^ 3 * g + 6 * q ^ 2 * x ^ 2 - 4 * q ^ 3 * x * g + q ^ 4 := by
  ring

/-- Starting from the error x, the mean sixth power of the error after one cycle is x⁶ − 6qx⁵g + 15q²x⁴ − 20q³x³g + 15q⁴x² − 6q⁵xg + q⁶. -/
theorem mean_sixth_power_error_after_one_cycle (x q g : ℝ) (hx : 0 < x) (hq : 0 < q) :
    (1 + g) / 2 * (x - q) ^ 6 + (1 - g) / 2 * (x + q) ^ 6 = x ^ 6 - 6 * q * x ^ 5 * g + 15 * q ^ 2 * x ^ 4 - 20 * q ^ 3 * x ^ 3 * g + 15 * q ^ 4 * x ^ 2 - 6 * q ^ 5 * x * g + q ^ 6 := by
  ring

/-- With q/2 as the mean of xg, the value 3q·m2/2 − q³/4 for the mean of x³g satisfies the stationary balance of the fourth power of the error. -/
theorem fourth_power_balance_satisfied (q m2 : ℝ) (hq : 0 < q) (hm2 : 0 < m2) :
    4 * q * (3 * q * m2 / 2 - q ^ 3 / 4) + 4 * q ^ 3 * q / 2 = 6 * q ^ 2 * m2 + q ^ 4 := by
  ring

/-- With q/2 as the mean of xg and 3q·m2/2 − q³/4 as that of x³g, the value 5q·m4/2 − 5q³·m2/2 + q⁵/2 for the mean of x⁵g satisfies the stationary balance of the sixth power of the error. -/
theorem sixth_power_balance_satisfied (q m2 m4 : ℝ) (hq : 0 < q) (hm2 : 0 < m2) (hm4 : 0 < m4) :
    6 * q * (5 * q * m4 / 2 - 5 * q ^ 3 * m2 / 2 + q ^ 5 / 2) + 20 * q ^ 3 * (3 * q * m2 / 2 - q ^ 3 / 4) + 6 * q ^ 5 * q / 2 = 15 * q ^ 2 * m4 + 15 * q ^ 4 * m2 + q ^ 6 := by
  ring

/-- The expression (3qs·m2/2)/(A − 5q/(2s)), which is an upper bound on m4 for small q/s, equals m2·(q/s)/(4A − 10q/s) after division by 6s², provided neither denominator is zero. -/
theorem scaled_fourth_moment_bound_eq (s q m2 A : ℝ) (hs : 0 < s) (hq : 0 < q) (hm2 : 0 < m2) (hA : 0 < A)
    (hne : A - 5 * q / (2 * s) ≠ 0) (hne1 : 4 * A - 10 * q / s ≠ 0) :
    3 * q * s * m2 / 2 / (A - 5 * q / (2 * s)) / (6 * s ^ 2) = q / s * m2 / (4 * A - 10 * q / s) := by
  grind

end MomentBalancesOfABangBang
